import Mathlib

/-!
# Spin–orbit term and shell averages in the scalar-relativistic radial equation

An electron in a spherical potential obeys the Dirac equation (Hartree atomic units). Eliminating the lower spinor χ leaves, for the upper spinor φ, a scalar radial equation plus a spin–orbit term xi·λ, where λ is the eigenvalue of l·s. A shell of orbital angular momentum l (here any positive real) has two levels: j=l+1/2, with 2l+2 states, Dirac quantum number κ=−l−1 and λ=l/2; and j=l−1/2, with 2l states, κ=l and λ=−(l+1)/2.

Where a potential energy appears, it is the example V=−Zs·exp(−r)/r, with radius r and nuclear charge Zs. The speed of light is cc, and En is the energy measured from the rest energy; r, Zs, cc and En are assumed positive. The mass factor is M=1+(En−V)/(2cc²), with M1=dM/dr, and xi=(dV/dr)/(2M²cc²r) is the spin–orbit coefficient. The real numbers u and up stand in for χ and σ·pφ (σ: Pauli matrices, p: momentum).
-/

open Real

namespace SpinOrbitTermAndShellAverages

/-- The mean of κ = −l − 1 and κ = l, weighted by the numbers of states 2l + 2 and 2l, is −1. -/
theorem shell_average_of_kappa_eq_neg_one (l : ℝ) (hl : 0 < l) :
    ((2 * l + 2) * ((-l) - 1) + 2 * l * l) / (4 * l + 2) = -1 := by
  field_simp
  ring

/-- For V = −Zs·exp(−r)/r and positive energy En, the spin–orbit coefficient (dV/dr)/(2M²cc²r) equals −(dM/dr)/(M²r). -/
theorem spin_orbit_coefficient_from_mass_factor_derivative (r cc Zs En V M M1 xi : ℝ) (hr : 0 < r) (hcc : 0 < cc) (hZs : 0 < Zs) (hEn : 0 < En)
    (hne : 2 * M ^ 2 * cc ^ 2 * r ≠ 0) (hne1 : M ^ 2 * r ≠ 0) (eV : V = (-Zs) * exp (-r) / r)
    (eM : M = 1 + (En - V) / (2 * cc ^ 2))
    (eM1 : M1 = deriv (fun r ↦ 1 + (En - (-Zs) * exp (-r) / r) / (2 * cc ^ 2)) r)
    (exi : xi = deriv (fun r ↦ (-Zs) * exp (-r) / r) r / (2 * M ^ 2 * cc ^ 2 * r)) :
    xi = (-M1) / (M ^ 2 * r) := by
  subst exi eM1 eM eV
  have hder1 : HasDerivAt (fun r ↦ (-Zs) * exp (-r) / r) _ r :=
    ((hasDerivAt_id' _).fun_neg.exp.const_mul (-Zs)).fun_div (hasDerivAt_id' _) (by positivity)
  have hder2 : HasDerivAt (fun r ↦ 1 + (En - (-Zs) * exp (-r) / r) / (2 * cc ^ 2)) _ r :=
    (((((hasDerivAt_id' _).fun_neg.exp.const_mul (-Zs)).fun_div (hasDerivAt_id' _) (by positivity)).const_sub En).div_const (2 * cc ^ 2)).const_add 1
  rw [hder1.deriv, hder2.deriv]
  field_simp

/-- With real numbers u and up in place of χ and σ·pφ, the lower-spinor terms 2cc·u·up − 2M·cc²·u² equal up²/(2M) minus 2M·cc² times the square of u − up/(2M·cc). Here M is taken for V = −Zs·exp(−r)/r and positive energy En. -/
theorem lower_spinor_terms_complete_square (r cc Zs En u up V M : ℝ) (hr : 0 < r) (hcc : 0 < cc) (hZs : 0 < Zs) (hEn : 0 < En)
    (hne : 2 * M ≠ 0) (hne1 : 2 * M * cc ≠ 0) (eV : V = (-Zs) * exp (-r) / r)
    (eM : M = 1 + (En - V) / (2 * cc ^ 2)) :
    2 * cc * u * up - 2 * M * cc ^ 2 * u ^ 2 = up ^ 2 / (2 * M) - 2 * M * cc ^ 2 * (u - up / (2 * M * cc)) ^ 2 := by
  subst eM eV
  grind

/-- The mean of λ² over the two levels of a shell, weighted by the numbers of states 2l + 2 and 2l, is l(l + 1)/4. -/
theorem shell_average_of_squared_spin_orbit_eigenvalue (l : ℝ) (hl : 0 < l) :
    ((2 * l + 2) * (l / 2) ^ 2 + 2 * l * ((l + 1) / 2) ^ 2) / (4 * l + 2) = l * (l + 1) / 4 := by
  field_simp
  ring

/-- The value of λ² for j = l + 1/2 minus its value for j = l − 1/2 is −(l + 1/2)/2. -/
theorem difference_of_squared_spin_orbit_eigenvalues (l : ℝ) (hl : 0 < l) :
    (l / 2) ^ 2 - ((l + 1) / 2) ^ 2 = (-(l + 1 / 2)) / 2 := by
  ring

end SpinOrbitTermAndShellAverages
